import Mathlib

/-!
# Thermal strain in a concentric-cell model of copper vias in silicon

A copper via of radius ra is bonded inside a concentric silicon cell of outer radius rb; fsy = ra²/rb² is the via fraction. Both solids are linearly elastic and isotropic, sharing Young's modulus Ey, Poisson's ratio pr, shear modulus Gsy and Lamé constant lams; K3s is three times the bulk modulus. The misfit strain es is copper's thermal expansion minus silicon's. Cross-sections stay plane, the outer surface is traction-free and the net axial force vanishes. Displacements and strains are measured from freely expanded silicon.

The model's solution is taken as given: the axial strain is ezs = fsy·es, and the silicon's radial displacement at distance r from the axis is uo = A2s·r + Bsy/r, with A2s = (1 − 3pr)·fsy·es/(2(1 − pr)) and Bsy = (1 + pr)·es·ra²/(2(1 − pr)). The strain trace tro = d(uo)/dr + uo/r + ezs is the silicon's relative volume change.
-/

open Real

namespace ThermalStrainInAConcentricCell

/-- With the isotropic moduli expressed through Young's modulus and Poisson's ratio, three times the bulk modulus divided by lams + 2·Gsy equals (1 + pr)/(1 − pr). -/
theorem three_bulk_modulus_over_longitudinal_modulus (Ey pr Gsy K3s lams : ℝ) (hEy : 0 < Ey) (hpr : 0 < pr) (hne : 1 - 2 * pr ≠ 0)
    (hne1 : (1 + pr) * (1 - 2 * pr) ≠ 0) (hne2 : lams + 2 * Gsy ≠ 0) (hne3 : 1 - pr ≠ 0)
    (eGsy : Gsy = Ey / (2 * (1 + pr))) (eK3s : K3s = Ey / (1 - 2 * pr))
    (elams : lams = Ey * pr / ((1 + pr) * (1 - 2 * pr))) :
    K3s / (lams + 2 * Gsy) = (1 + pr) / (1 - pr) := by
  subst elams eK3s eGsy
  grind

/-- For the given radial displacement and axial strain, the relative volume change of the silicon is 2(1 − 2pr)·fsy·es/(1 − pr), independent of the distance r from the axis. -/
theorem silicon_volume_change_is_uniform (es r ra rb pr fsy ezs A2s Bsy uo tro : ℝ) (hes : 0 < es) (hr : 0 < r) (hra : 0 < ra)
    (hrb : 0 < rb) (hpr : 0 < pr) (hne : 2 * (1 - pr) ≠ 0) (hne1 : 1 - pr ≠ 0)
    (efsy : fsy = ra ^ 2 / rb ^ 2) (eezs : ezs = fsy * es)
    (eA2s : A2s = (1 - 3 * pr) * fsy * es / (2 * (1 - pr)))
    (eBsy : Bsy = (1 + pr) * es * ra ^ 2 / (2 * (1 - pr))) (euo : uo = A2s * r + Bsy / r)
    (etro : tro = deriv (fun r ↦ (1 - 3 * pr) * (ra ^ 2 / rb ^ 2) * es / (2 * (1 - pr)) * r + (1 + pr) * es * ra ^ 2 / (2 * (1 - pr)) / r) r + uo / r + ezs) :
    tro = 2 * (1 - 2 * pr) * fsy * es / (1 - pr) := by
  subst etro euo eBsy eA2s eezs efsy
  have hder : HasDerivAt (fun r ↦ (1 - 3 * pr) * (ra ^ 2 / rb ^ 2) * es / (2 * (1 - pr)) * r + (1 + pr) * es * ra ^ 2 / (2 * (1 - pr)) / r) _ r :=
    ((hasDerivAt_id' _).const_mul ((1 - 3 * pr) * (ra ^ 2 / rb ^ 2) * es / (2 * (1 - pr)))).fun_add ((hasDerivAt_const _ ((1 + pr) * es * ra ^ 2 / (2 * (1 - pr)))).fun_div (hasDerivAt_id' _) (by positivity))
  rw [hder.deriv]
  field_simp
  ring

/-- The given radial displacement at the outer surface r = rb, divided by rb, equals the via fraction times the misfit strain, fsy·es. -/
theorem relative_radial_growth_eq_via_fraction_mul_misfit (es ra rb pr fsy : ℝ) (hes : 0 < es) (hra : 0 < ra) (hrb : 0 < rb) (hpr : 0 < pr)
    (hne : 2 * (1 - pr) ≠ 0) (efsy : fsy = ra ^ 2 / rb ^ 2) :
    ((1 - 3 * pr) * (ra ^ 2 / rb ^ 2) * es / (2 * (1 - pr)) * rb + (1 + pr) * es * ra ^ 2 / (2 * (1 - pr)) / rb) / rb = fsy * es := by
  subst efsy
  grind

end ThermalStrainInAConcentricCell
